import Mathlib

/-!
# Charge probabilities for two interface sites and charge variance of one site

Two independent interface sites can hold charge. Each carries +q with probability p/2, −q with probability p/2 and no charge with probability 1 − p, where q is the elementary charge and 0 < p ≤ 1. The polynomial p/2 + (1 − p)·z + p·z²/2 lists these probabilities for one site: the power of the auxiliary variable z is the site's charge in units of q, plus one. In the square of this polynomial, the coefficient of zᵏ is the probability that the two sites together carry the charge (k − 2)·q. For a single site, the occupations by +q and by −q each have variance (p/2)·(1 − p/2), and their covariance is −p²/4 because the site cannot hold both charges at once.
-/

open Real

namespace ChargeProbabilitiesForTwoInterfaceSites

/-- The constant term of the squared polynomial, which is the probability that the two sites together carry the charge −2q, is p²/4. -/
theorem probability_total_charge_minus_two (p : ℝ) (hp : 0 < p) :
    (p / 2 + (1 - p) * 0 + p * 0 ^ 2 / 2) ^ 2 = p ^ 2 / 4 := by
  ring

/-- The derivative of the squared polynomial with respect to z at z = 0, which is the probability that the two sites together carry the charge −q, is p(1 − p). -/
theorem probability_total_charge_minus_one (p : ℝ) (hp : 0 < p) :
    deriv (fun z ↦ (p / 2 + (1 - p) * z + p * z ^ 2 / 2) ^ 2) 0 = p * (1 - p) := by
  have hder : HasDerivAt (fun z ↦ (p / 2 + (1 - p) * z + p * z ^ 2 / 2) ^ 2) _ 0 :=
    ((((hasDerivAt_id' _).const_mul (1 - p)).const_add (p / 2)).fun_add ((((hasDerivAt_id' _).fun_pow 2).const_mul p).div_const 2)).fun_pow 2
  rw [hder.deriv]
  ring

/-- The variances of the two occupations of one site, minus twice their covariance, add up to p. This is the variance of the site's charge in units of q². -/
theorem single_site_charge_variance (p : ℝ) (hp : 0 < p) :
    2 * (p / 2) * (1 - p / 2) + 2 * p ^ 2 / 4 = p := by
  ring

end ChargeProbabilitiesForTwoInterfaceSites
